import Mathlib

/-!
# Pumping speed and gas density profile in a diffusion pump jet

In a diffusion pump, a vapour jet carries dilute gas away from a vessel. The flow is steady and one-dimensional, with constant area, temperature, vapour density and jet velocity U. Gas passes between vessel and jet in both directions at the Maxwellian rate, density times cc, where cc is a quarter of the mean thermal speed. Through the jet, the flux density is U·Rr/(Rr − 1) times the density at the upper edge minus U/(Rr − 1) times the density below the jet. Rr is the density ratio below the jet to vessel at zero flow, and kk is the actual ratio.

In the continuum description, DD is the diffusion coefficient of the gas in the vapour, ell the jet thickness, and x the downstream distance from the upper edge. The gas density is n1 at the upper edge, n2 below the jet and nx at x; jx is the flux density.
-/

open Real

namespace PumpingSpeedAndGasDensityProfile

/-- The pumping speed per unit area, written with the rate coefficients of the mouth and the jet, equals cc · (Rr − kk)/(Rr − 1) times the Ho factor 1/(cc/U + Rr/(Rr − 1)). -/
theorem pumping_speed_per_area_eq_ho_factor_form (U cc Rr kk : ℝ) (hU : 0 < U) (hcc : 0 < cc) (hRr : 0 < Rr) (hkk : 0 < kk)
    (hne : cc + U * Rr / (Rr - 1) ≠ 0) (hne1 : Rr - 1 ≠ 0)
    (hne2 : cc / U + Rr / (Rr - 1) ≠ 0) :
    cc * (U * Rr / (Rr - 1) - U * kk / (Rr - 1)) / (cc + U * Rr / (Rr - 1)) = cc * (Rr - kk) / (Rr - 1) / (cc / U + Rr / (Rr - 1)) := by
  field_simp

/-- For the exponential density profile, the drift flux U · nx minus DD times the density gradient at x equals the constant flux density jx. -/
theorem density_profile_satisfies_drift_diffusion_equation (U n1 n2 x DD ell jx nx : ℝ) (hU : 0 < U) (hn1 : 0 < n1) (hn2 : 0 < n2) (hx : 0 < x)
    (hDD : 0 < DD) (hell : 0 < ell) (hne : exp (U * ell / DD) - 1 ≠ 0)
    (ejx : jx = U * (exp (U * ell / DD) * n1 - n2) / (exp (U * ell / DD) - 1))
    (enx : nx = jx / U + (n1 - jx / U) * exp (U * x / DD)) :
    U * nx - DD * deriv (fun x ↦ U * (exp (U * ell / DD) * n1 - n2) / (exp (U * ell / DD) - 1) / U + (n1 - U * (exp (U * ell / DD) * n1 - n2) / (exp (U * ell / DD) - 1) / U) * exp (U * x / DD)) x = jx := by
  subst enx ejx
  have hder : HasDerivAt (fun x ↦ U * (exp (U * ell / DD) * n1 - n2) / (exp (U * ell / DD) - 1) / U + (n1 - U * (exp (U * ell / DD) * n1 - n2) / (exp (U * ell / DD) - 1) / U) * exp (U * x / DD)) _ x :=
    ((((hasDerivAt_id' _).const_mul U).div_const DD).exp.const_mul (n1 - U * (exp (U * ell / DD) * n1 - n2) / (exp (U * ell / DD) - 1) / U)).const_add (U * (exp (U * ell / DD) * n1 - n2) / (exp (U * ell / DD) - 1) / U)
  rw [hder.deriv]
  field_simp
  ring

/-- At the upper edge of the jet, x = 0, the exponential profile takes the density n1. -/
theorem density_profile_at_upper_edge (U n1 n2 DD ell : ℝ) (hU : 0 < U) (hn1 : 0 < n1) (hn2 : 0 < n2) (hDD : 0 < DD)
    (hell : 0 < ell) (hne : exp (U * ell / DD) - 1 ≠ 0) :
    U * (exp (U * ell / DD) * n1 - n2) / (exp (U * ell / DD) - 1) / U + (n1 - U * (exp (U * ell / DD) * n1 - n2) / (exp (U * ell / DD) - 1) / U) * exp (U * 0 / DD) = n1 := by
  norm_num

/-- At the lower edge of the jet, x = ell, the exponential profile takes the density n2. -/
theorem density_profile_at_lower_edge (U n1 n2 DD ell : ℝ) (hU : 0 < U) (hn1 : 0 < n1) (hn2 : 0 < n2) (hDD : 0 < DD)
    (hell : 0 < ell) (hne : exp (U * ell / DD) - 1 ≠ 0) :
    U * (exp (U * ell / DD) * n1 - n2) / (exp (U * ell / DD) - 1) / U + (n1 - U * (exp (U * ell / DD) * n1 - n2) / (exp (U * ell / DD) - 1) / U) * exp (U * ell / DD) = n2 := by
  field_simp
  ring

end PumpingSpeedAndGasDensityProfile
